import Mathlib

/-!
# Inductance and the threefold Elmore delay reduction of a uniform trace

A uniform, initially uncharged and current-free metal trace has total series resistance Rw, series inductance Lw and shunt capacitance Cw, all constant, and no shunt conductance. It is driven by an ideal voltage step and terminated by a resistance R_L. Its Elmore delay, the first moment of the normalised impulse response, is taken as given:

T = Rw·Cw·(3R_L + Rw)/(6(R_L + Rw)) + Lw/(Rw + R_L).

For an open end (R_L → ∞) the delay is Rw·Cw/2; a short-circuit current receiver has R_L = 0. The symbol u is the dimensionless inductance Lw/(Rw²·Cw). In units of Rw·Cw, the open-end delay is 1/2 and the short-circuit delay is 1/6 + u. The reduction factor ratu is the open-end delay divided by the short-circuit delay; it is 3 without inductance. The theorems are algebraic steps from these expressions.
-/

open Real

namespace InductanceAndTheThreefoldElmoreDelay

/-- With the termination resistance set to zero, the expression for the Elmore delay equals Rw·Cw/6 + Lw/Rw, the sum of a diffusive part and an inductive part. -/
theorem elmore_delay_at_short_circuit (Rw Cw Lw : ℝ) (hRw : 0 < Rw) (hCw : 0 < Cw) (hLw : 0 < Lw) (hne : 6 * (0 + Rw) ≠ 0)
    (hne1 : Rw + 0 ≠ 0) :
    Rw * Cw * (3 * 0 + Rw) / (6 * (0 + Rw)) + Lw / (Rw + 0) = Rw * Cw / 6 + Lw / Rw := by
  field_simp
  ring

/-- For u > 0, the ratio of the open-end delay to the short-circuit delay, (1/2)/(1/6 + u), equals 3/(1 + 6u). -/
theorem delay_reduction_factor_closed_form (u ratu : ℝ) (hu : 0 < u) (eratu : ratu = 1 / 2 / (1 / 6 + u)) :
    ratu = 3 / (1 + 6 * u) := by
  subst eratu
  field_simp
  ring

/-- For u > 0, the ratio of the open-end delay to the short-circuit delay equals the first-order expression 3 − 18u plus the exact remainder 108u²/(1 + 6u). -/
theorem delay_reduction_factor_first_order_with_remainder (u ratu : ℝ) (hu : 0 < u) (eratu : ratu = 1 / 2 / (1 / 6 + u)) :
    ratu = 3 - 18 * u + 108 * u ^ 2 / (1 + 6 * u) := by
  subst eratu
  field_simp
  ring

end InductanceAndTheThreefoldElmoreDelay
